import Mathlib

/-!
# Relative 1/f resistance noise of a hemispherical amorphous dome: effective volume and scaling

A reset phase-change cell is modelled as an ohmic hemispherical shell of uniform mean resistivity on an insulating base, between equipotentials at the heater radius a and the dome radius b. Their ratio is x = a/b, so b = a/x; lam is a factor scaling both radii. Relative resistivity fluctuations are small and spatially uncorrelated, with spectral density C/(f·v) at frequency f when averaged over a volume v.

The relative resistance noise, taken as given, is s = S_R/R² = C/(f·V_eff), with effective volume V_eff = 10π(1/a − 1/b)²/(1/a⁵ − 1/b⁵). A thin layer at radius r has a ratio of noise share to resistance share q(r) = 5(a/r)⁴/(1 + x + x² + x³ + x⁴). The logarithmic slopes, also taken as given, are ∂ln s/∂ln b = −x(2 − q(b))/(1 − x) and ∂ln s/∂ln a = (2 − q(a))/(1 − x).
-/

open Real

namespace RelativeFResistanceNoiseOfA

/-- For heater radius a and dome radius a/x, the effective volume 10π(1/a − 1/(a/x))²/(1/a⁵ − 1/(a/x)⁵) equals 10πa³(1 − x)²/(1 − x⁵). -/
theorem effective_volume_in_terms_of_radius_ratio (a x : ℝ) (ha : 0 < a) (hx : 0 < x) (hne : 1 / a ^ 5 - 1 / (a / x) ^ 5 ≠ 0)
    (hne1 : 1 - x ^ 5 ≠ 0) :
    10 * π * (1 / a - 1 / (a / x)) ^ 2 / (1 / a ^ 5 - 1 / (a / x) ^ 5) = 10 * π * a ^ 3 * (1 - x) ^ 2 / (1 - x ^ 5) := by
  field_simp

/-- Multiplying both radii by lam > 0 multiplies the geometric factor (1/a⁵ − 1/b⁵)/(1/a − 1/b)² of the relative noise by 1/lam³. -/
theorem noise_geometry_factor_scales_as_inverse_cube (a b lam : ℝ) (ha : 0 < a) (hb : 0 < b) (hlam : 0 < lam)
    (hne : (1 / (lam * a) - 1 / (lam * b)) ^ 2 ≠ 0) (hne1 : (1 / a - 1 / b) ^ 2 ≠ 0) :
    (1 / (lam * a) ^ 5 - 1 / (lam * b) ^ 5) / (1 / (lam * a) - 1 / (lam * b)) ^ 2 = 1 / lam ^ 3 * (1 / a ^ 5 - 1 / b ^ 5) / (1 / a - 1 / b) ^ 2 := by
  field_simp

/-- The expressions for the logarithmic slopes of the relative noise with respect to the dome radius and the heater radius add up to −3 for every positive radius ratio x ≠ 1. -/
theorem logarithmic_noise_slopes_sum_to_neg_three (x : ℝ) (hx : 0 < x) (hne : 1 - x ≠ 0) :
    (-x) / (1 - x) * (2 - 5 * x ^ 4 / (1 + x + x ^ 2 + x ^ 3 + x ^ 4)) + (2 - 5 / (1 + x + x ^ 2 + x ^ 3 + x ^ 4)) / (1 - x) = -3 := by
  field_simp
  ring

end RelativeFResistanceNoiseOfA
